import Mathlib

/-!
# Photocurrent of a p-type InP electrode with finite electron transfer rate

An illuminated p-type InP electrode evolves hydrogen at its surface x = 0. Electrons do not recombine in the depletion layer or at the surface, their quasi-Fermi level is flat across the layer, and their transfer rate is linear in their surface density.

sa is the absorption coefficient, sF the photon flux, sW the depletion width, sL the electron diffusion length, sD the electron diffusion coefficient, and su the electron density at x = sW minus the dark bulk density n₀.

At bias V, sj is the cathodic current density and sy = exp(eV/k_BT). sk = e·sD·n₀/sL is the diffusion saturation current density, sc the conduction band exchange current density, and sG = e·sF·[1 − exp(−sa·sW)/(1 + sa·sL)] the Gärtner current density. sH and sw are the values of sG and sj when the equilibrium width replaces the width at bias V.
-/

open Real

namespace PhotocurrentOfAPTypeInp

/-- At the depletion layer edge x = sW, the expression for the excess electron density in the bulk takes the prescribed value su. -/
theorem excess_density_at_depletion_edge (sa sL sW sF sD su : ℝ) (hsa : 0 < sa) (hsL : 0 < sL) (hsW : 0 < sW) (hsF : 0 < sF)
    (hsD : 0 < sD) (hsu : 0 < su) (hne : sD * (1 - sa ^ 2 * sL ^ 2) ≠ 0) :
    (su - sa * sF * sL ^ 2 / (sD * (1 - sa ^ 2 * sL ^ 2)) * exp ((-sa) * sW)) * exp ((-(sW - sW)) / sL) + sa * sF * sL ^ 2 / (sD * (1 - sa ^ 2 * sL ^ 2)) * exp ((-sa) * sW) = su := by
  norm_num

/-- The closed expression for the photocurrent sj satisfies the balance sj = sG − sk·(r − 1), where r = sy·(1 + sj/sc) is the ratio of the electron density at the depletion layer edge to n₀. -/
theorem photocurrent_satisfies_current_balance (sG sk sy sc sj : ℝ) (hsG : 0 < sG) (hsk : 0 < sk) (hsy : 0 < sy) (hsc : 0 < sc)
    (esj : sj = (sG - sk * (sy - 1)) / (1 + sk * sy / sc)) :
    sG - sk * (sy * (1 + sj / sc) - 1) = sj := by
  subst esj
  field_simp
  ring

/-- The relative error of the photocurrent computed with the equilibrium width is the difference of the two Gärtner currents, sH − sG, divided by sG − sk·(sy − 1). The exchange current density sc does not appear in it. -/
theorem relative_error_of_fixed_width_photocurrent (sG sH sk sy sc sj sw : ℝ) (hsG : 0 < sG) (hsH : 0 < sH) (hsk : 0 < sk) (hsy : 0 < sy)
    (hsc : 0 < sc) (hne : sj ≠ 0) (hne1 : sG - sk * (sy - 1) ≠ 0)
    (esj : sj = (sG - sk * (sy - 1)) / (1 + sk * sy / sc))
    (esw : sw = (sH - sk * (sy - 1)) / (1 + sk * sy / sc)) :
    sw / sj - 1 = (sH - sG) / (sG - sk * (sy - 1)) := by
  subst esw esj
  field_simp
  ring

end PhotocurrentOfAPTypeInp
